import Mathlib

/-!
# Maximum-likelihood line fit for two resistance probers

Two probers, A and B, each read n resistor sites once. A site with true value xi on A's scale gives the readings x from A and y from B. B's expected reading is linear in xi, with trial intercept a and trial slope b; the true slope is B. All errors are independent and normal with mean zero. Their standard deviation is sig for A, and lam is the known ratio of B's error variance to A's. xihat is the fitted true value of a site. cxx, cxy and cyy are the second central moments of the readings, with divisor n. Sv is the sum of (y − a − b·x)²/(lam + b²) over the sites for the best line, and v is the trial value of A's error variance. tau² is the limit of the variance of the true values over the sites for large n.
-/

open Real

namespace MaximumLikelihoodLineFitForTwo

/-- The weighted squared error of the two readings at one site equals the squared residual from the line, divided by lam + b², plus a multiple of the squared distance of xi from xihat. -/
theorem site_misfit_eq_line_residual_add_square (x y a b xi lam xihat : ℝ) (hx : 0 < x) (hy : 0 < y) (ha : 0 < a) (hb : 0 < b)
    (hxi : 0 < xi) (hlam : 0 < lam)
    (exihat : xihat = (lam * x + b * (y - a)) / (lam + b ^ 2)) :
    (x - xi) ^ 2 + (y - a - b * xi) ^ 2 / lam = (y - a - b * x) ^ 2 / (lam + b ^ 2) + (lam + b ^ 2) / lam * (xi - xihat) ^ 2 := by
  subst exihat
  field_simp
  ring

/-- This is the derivative, with respect to the trial slope b, of the mean squared residual divided by lam + b², written in the moments of the readings. Its numerator is twice a quadratic polynomial in b. -/
theorem deriv_mean_squared_residual_wrt_slope (b lam cxx cxy cyy : ℝ) (hb : 0 < b) (hlam : 0 < lam) (hcxx : 0 < cxx) (hcxy : 0 < cxy)
    (hcyy : 0 < cyy) :
    deriv (fun b ↦ (cyy - 2 * b * cxy + b ^ 2 * cxx) / (lam + b ^ 2)) b = 2 * (cxy * b ^ 2 + (lam * cxx - cyy) * b - lam * cxy) / (lam + b ^ 2) ^ 2 := by
  have hder : HasDerivAt (fun b ↦ (cyy - 2 * b * cxy + b ^ 2 * cxx) / (lam + b ^ 2)) _ b :=
    (((((hasDerivAt_id' _).const_mul 2).mul_const cxy).const_sub cyy).fun_add (((hasDerivAt_id' _).fun_pow 2).mul_const cxx)).fun_div (((hasDerivAt_id' _).fun_pow 2).const_add lam) (by positivity)
  rw [hder.deriv]
  ring

/-- The derivative of the log-likelihood −n·ln v − Sv/(2v) with respect to the trial variance v is zero at v = Sv/(2n). -/
theorem log_likelihood_stationary_at_half_mean_residual (n Sv : ℝ) (hn : 0 < n) (hSv : 0 < Sv) :
    deriv (fun v ↦ (-n) * log v - Sv / (2 * v)) (Sv / (2 * n)) = 0 := by
  have hder : HasDerivAt (fun v ↦ (-n) * log v - Sv / (2 * v)) _ (Sv / (2 * n)) :=
    (((hasDerivAt_id' _).log (by positivity)).const_mul (-n)).fun_sub ((hasDerivAt_const _ Sv).fun_div ((hasDerivAt_id' _).const_mul 2) (by positivity))
  rw [hder.deriv]
  field_simp
  ring

/-- With the moments cxx = tau² + sig², cxy = B·tau² and cyy = B²·tau² + lam·sig², the mean squared residual at the true slope B, divided by lam + B², equals A's error variance sig². -/
theorem limiting_residual_at_true_slope_eq_error_variance (lam B tau sig : ℝ) (hlam : 0 < lam) (hB : 0 < B) (htau : 0 < tau) (hsig : 0 < sig) :
    (B ^ 2 * tau ^ 2 + lam * sig ^ 2 - 2 * B * (B * tau ^ 2) + B ^ 2 * (tau ^ 2 + sig ^ 2)) / (lam + B ^ 2) = sig ^ 2 := by
  field_simp
  ring

end MaximumLikelihoodLineFitForTwo
